import Mathlib

/-!
# Oxide growth on silicon with an exponentially falling rate

An HF-cleaned Si(100) wafer lies in humid room air and grows a native oxide. The premise is that the growth rate falls exponentially with the oxide thickness x, dx/dt = V·exp(−x/B), with V and B constant during the exposure. Here V is the rate extrapolated to zero thickness, B is the decay length, the thickness over which the rate falls by a factor e, and X0 is the oxide thickness at time zero. Integrating the rate gives the growth law x = X0 + B·ln(1 + (V·t/B)·exp(−X0/B)) for the thickness after an exposure time t, which is written tt in the theorem on the derivative. S0 = (V·tt/B)·exp(−X0/B) is the exposure time in units of (B/V)·exp(X0/B).
-/

open Real

namespace OxideGrowthOnSiliconWithAn

/-- At zero exposure time, the growth law gives the initial oxide thickness X0. -/
theorem thickness_at_time_zero_eq_initial_thickness (X0 B V : ℝ) (hX0 : 0 < X0) (hB : 0 < B) (hV : 0 < V) :
    X0 + B * log (1 + V * 0 / B * exp ((-X0) / B)) = X0 := by
  norm_num

/-- The derivative of the oxide thickness given by the growth law with respect to the decay length B, at fixed exposure time, initial thickness and V, is ln(1 + S0) + (X0/B − 1)·S0/(1 + S0). -/
theorem deriv_thickness_wrt_decay_length (tt X0 B V S0 : ℝ) (htt : 0 < tt) (hX0 : 0 < X0) (hB : 0 < B) (hV : 0 < V)
    (eS0 : S0 = V * tt / B * exp ((-X0) / B)) :
    deriv (fun B ↦ X0 + B * log (1 + V * tt / B * exp ((-X0) / B))) B = log (1 + S0) + (X0 / B - 1) * S0 / (1 + S0) := by
  subst eS0
  have hder : HasDerivAt (fun B ↦ X0 + B * log (1 + V * tt / B * exp ((-X0) / B))) _ B :=
    ((hasDerivAt_id' _).fun_mul (((((hasDerivAt_const _ (V * tt)).fun_div (hasDerivAt_id' _) (by positivity)).fun_mul ((hasDerivAt_const _ (-X0)).fun_div (hasDerivAt_id' _) (by positivity)).exp).const_add 1).log (by positivity))).const_add X0
  rw [hder.deriv]
  field_simp
  ring

end OxideGrowthOnSiliconWithAn
